import Mathlib

/-!
# Thickness of the rejected germanium layer on oxidised silicon–germanium

A thick, uniform silicon–germanium alloy is oxidised on a plane surface. The premises are that only silicon is oxidised, no Si or Ge is lost or added, Si and Ge atoms occupy equal volumes, and the rejected germanium collects as a pure layer between the oxide and the unchanged alloy, without interdiffusion.

In the theorems, Xs is the oxide thickness, rs is the thickness of oxide formed per unit thickness of pure silicon consumed, and x is the atomic fraction of Ge in the starting alloy (physically 0 < x < 1). Counting atoms places the bottom of the oxide at the depth Xs/rs below the original surface and gives the germanium layer the thickness h = x·Xs/(rs·(1 − x)). The theorems take these expressions as given. The derivative is with respect to x at fixed Xs and rs, and log is the natural logarithm.
-/

open Real

namespace ThicknessOfTheRejectedGermaniumLayer

/-- The depth Xs/rs of the bottom of the oxide plus the germanium layer thickness h equals Xs/(rs·(1 − x)), the depth of the top of the unchanged alloy. -/
theorem oxide_bottom_depth_add_layer_thickness (Xs rs x : ℝ) (hXs : 0 < Xs) (hrs : 0 < rs) (hx : 0 < x) (hne : rs * (1 - x) ≠ 0) :
    Xs / rs + x * Xs / (rs * (1 - x)) = Xs / (rs * (1 - x)) := by
  grind

/-- At fixed oxide thickness Xs and ratio rs, the logarithmic sensitivity of the layer thickness h to the Ge fraction, x·d(log h)/dx, equals 1/(1 − x). -/
theorem log_sensitivity_of_layer_thickness_to_ge_fraction (Xs rs x : ℝ) (hXs : 0 < Xs) (hrs : 0 < rs) (hx : 0 < x) (hne : rs * (1 - x) ≠ 0)
    (hne1 : 1 - x ≠ 0) :
    x * deriv (fun x ↦ log (x * Xs / (rs * (1 - x)))) x = 1 / (1 - x) := by
  have hder : HasDerivAt (fun x ↦ log (x * Xs / (rs * (1 - x)))) _ x :=
    (((hasDerivAt_id' _).mul_const Xs).fun_div (((hasDerivAt_id' _).const_sub 1).const_mul rs) hne).log (by positivity)
  rw [hder.deriv]
  field_simp
  ring

/-- With the layer thickness h = x·Xs/(rs·(1 − x)), the Ge fraction of the alloy is recovered as x = rs·h/(Xs + rs·h). -/
theorem ge_fraction_from_layer_thickness (Xs rs x : ℝ) (hXs : 0 < Xs) (hrs : 0 < rs) (hx : 0 < x)
    (hne : Xs + rs * (x * Xs / (rs * (1 - x))) ≠ 0) (hne1 : rs * (1 - x) ≠ 0) :
    rs * (x * Xs / (rs * (1 - x))) / (Xs + rs * (x * Xs / (rs * (1 - x)))) = x := by
  grind

end ThicknessOfTheRejectedGermaniumLayer
